import Mathlib

/-!
# Temperature slope of the drain current in a saturated MOSFET

A MOSFET in saturation carries the drain current I = (K/2)·u², where u is the overdrive, the gate voltage minus the threshold voltage Vt. The transconductance parameter K varies with the absolute junction temperature T as T^(−p), and Vt falls as T rises. At the temperature considered, T = t, K has the value k0, and bb = −dVt/dT is the rate of that fall. The derivative of I with respect to T at fixed gate voltage is then k0·bb·u − p·k0·u²/(2t). This slope is called sl in the first theorem and is written out at particular overdrives in the others.
-/

open Real

namespace TemperatureSlopeOfTheDrainCurrent

/-- The temperature slope of the drain current at fixed gate voltage equals k0·bb²·t/(2p) minus p·k0/(2t) times the square of u − bb·t/p. -/
theorem current_temperature_slope_completed_square (t k0 bb p u sl : ℝ) (ht : 0 < t) (hk0 : 0 < k0) (hbb : 0 < bb) (hp : 0 < p) (hu : 0 < u)
    (esl : sl = k0 * bb * u - p * k0 * u ^ 2 / (2 * t)) :
    sl = k0 * bb ^ 2 * t / (2 * p) - p * k0 / (2 * t) * (u - bb * t / p) ^ 2 := by
  subst esl
  field_simp
  ring

/-- At the overdrive bb·t/p, the temperature slope of the drain current is k0·bb²·t/(2p). -/
theorem current_temperature_slope_at_vertex_overdrive (t k0 bb p : ℝ) (ht : 0 < t) (hk0 : 0 < k0) (hbb : 0 < bb) (hp : 0 < p) :
    k0 * bb * (bb * t / p) - p * k0 * (bb * t / p) ^ 2 / (2 * t) = k0 * bb ^ 2 * t / (2 * p) := by
  field_simp
  ring

/-- At the overdrive 2·bb·t/p, the temperature slope of the drain current at fixed gate voltage is zero. -/
theorem current_temperature_slope_zero_at_twice_vertex_overdrive (t k0 bb p : ℝ) (ht : 0 < t) (hk0 : 0 < k0) (hbb : 0 < bb) (hp : 0 < p) :
    k0 * bb * (2 * bb * t / p) - p * k0 * (2 * bb * t / p) ^ 2 / (2 * t) = 0 := by
  field_simp
  ring

/-- The temperature slope of the drain current at the overdrive bb·t/p equals k0·bb/4 times the overdrive of zero temperature coefficient, 2·bb·t/p. -/
theorem vertex_slope_from_zero_temperature_coefficient_overdrive (t k0 bb p : ℝ) (ht : 0 < t) (hk0 : 0 < k0) (hbb : 0 < bb) (hp : 0 < p) :
    k0 * bb * (bb * t / p) - p * k0 * (bb * t / p) ^ 2 / (2 * t) = k0 * bb * (2 * bb * t / p) / 4 := by
  field_simp
  ring

end TemperatureSlopeOfTheDrainCurrent
